import Mathlib

/-!
# Symmetric top at high temperature: Gaussian parameters and departure from planarity

A rigid, field-free symmetric top at temperature T has rotational constants, as energies, B (perpendicular axes) and G (figure axis). Put x = B/kT, y = G/kT and rr = G/B; a planar top has rr = 1/2. The rotational state sum is Z = Σ (2J+1) exp[−xJ(J+1) − (y − x)K²], over J ≥ 0 and |K| ≤ J.

The symbol d is the positive difference: x − y for an oblate top, y − x for a prolate top. At high temperature Z reduces to an average over an auxiliary variable t with Gaussian weight exp(−t²/a). The parameter a combines d and x and is called w for oblate tops, z for prolate tops. To first order in x, the part of ln Z depending on rr at fixed x is −(ln rr)/2 + x(1 − 1/rr)/12.
-/

open Real

namespace SymmetricTopAtHighTemperatureGaussian

/-- For an oblate top, where x = y + d, the combination 1/d − 1/x equals 1/w with w = x(x/y − 1), assumed nonzero. -/
theorem oblate_gaussian_parameter (y d : ℝ) (hy : 0 < y) (hd : 0 < d) (hne : (y + d) * ((y + d) / y - 1) ≠ 0) :
    1 / d - 1 / (y + d) = 1 / ((y + d) * ((y + d) / y - 1)) := by
  grind

/-- For a prolate top, where y = x + d, the combination (1/d + 1/x)⁻¹ equals z = x(1 − x/y). -/
theorem prolate_gaussian_parameter (x d : ℝ) (hx : 0 < x) (hd : 0 < d) :
    1 / (1 / d + 1 / x) = x * (1 - x / (x + d)) := by
  field_simp
  ring

/-- At fixed x, the derivative with respect to rr of −(ln rr)/2 + x(1 − 1/rr)/12, the shape-dependent part of ln Z to first order in x, equals −(1 − x/3) at the planar value rr = 1/2. -/
theorem first_order_log_state_sum_shape_slope_at_planar_top (x : ℝ) (hx : 0 < x) :
    deriv (fun rr ↦ (-log rr) / 2 + x * (1 - 1 / rr) / 12) (1 / 2) = -(1 - x / 3) := by
  have hder : HasDerivAt (fun rr ↦ (-log rr) / 2 + x * (1 - 1 / rr) / 12) _ (1 / 2) :=
    (((hasDerivAt_id' _).log (by positivity)).fun_neg.div_const 2).fun_add (((((hasDerivAt_const _ 1).fun_div (hasDerivAt_id' _) (by positivity)).const_sub 1).const_mul x).div_const 12)
  rw [hder.deriv]
  ring

end SymmetricTopAtHighTemperatureGaussian
